import Mathlib

/-!
# Composition variance of a binary copolymer in the terminal model

A binary copolymer grows by the terminal model at constant feed, so its sequence is a two-state Markov chain. Chains have fixed length N and start from the stationary composition; n counts units of kind 1, and x = n/N.

The reactivity ratios r₁, r₂ are ra, rb; g is the feed mole fraction of monomer 1. Both a and pa denote P₁₂, the probability that unit 1 is followed by unit 2; b and pb denote P₂₁. Thus P₁₁ = 1−a and P₂₂ = 1−b. Fs and Gs are the stationary fractions F₁ = b/(a+b) and F₂ = a/(a+b) of units 1 and 2; Fml is the Mayo–Lewis expression for F₁. Ls is the sequence memory L = 1−a−b, and Ks is Stockmayer's factor K = (1+L)/(1−L). Finally, ws0, ws1, ws2, ws3 are the probabilities that a trimer has n = 0, 1, 2, 3.
-/

open Real

namespace CompositionVarianceOfABinaryCopolymer

/-- With the terminal-model probabilities written in terms of the reactivity ratios and the feed, the stationary fraction P₂₁/(P₁₂ + P₂₁) equals the Mayo–Lewis expression. -/
theorem stationary_fraction_eq_mayo_lewis (ra rb g Fml pa pb : ℝ) (hra : 0 < ra) (hrb : 0 < rb) (hg : 0 < g)
    (hne : ra * g ^ 2 + 2 * g * (1 - g) + rb * (1 - g) ^ 2 ≠ 0) (hne1 : ra * g + 1 - g ≠ 0)
    (hne2 : g + rb * (1 - g) ≠ 0) (hne3 : pa + pb ≠ 0)
    (eFml : Fml = (ra * g ^ 2 + g * (1 - g)) / (ra * g ^ 2 + 2 * g * (1 - g) + rb * (1 - g) ^ 2))
    (epa : pa = (1 - g) / (ra * g + 1 - g)) (epb : pb = g / (g + rb * (1 - g))) :
    pb / (pa + pb) = Fml := by
  subst epb epa eFml
  grind

/-- For a dimer, the squared deviations of x = 1, 1/2 and 0 from F₁, weighted by the probabilities F₁P₁₁, 2F₁P₁₂ and F₂P₂₂, sum to F₁F₂(1 + L)/2. -/
theorem dimer_composition_variance (a b Fs Gs Ls : ℝ) (ha : 0 < a) (hb : 0 < b) (eFs : Fs = b / (a + b))
    (eGs : Gs = a / (a + b)) (eLs : Ls = 1 - a - b) :
    Fs * (1 - a) * (1 - Fs) ^ 2 + 2 * Fs * a * (1 / 2 - Fs) ^ 2 + Gs * (1 - b) * Fs ^ 2 = Fs * Gs * (1 + Ls) / 2 := by
  subst eLs eGs eFs
  field_simp
  ring

/-- The probabilities that a trimer holds 0, 1, 2 or 3 units of kind 1 sum to 1. -/
theorem trimer_probabilities_sum_to_one (a b Gs ws0 ws1 Fs ws2 ws3 : ℝ) (ha : 0 < a) (hb : 0 < b) (eGs : Gs = a / (a + b))
    (ews0 : ws0 = Gs * (1 - b) ^ 2) (ews1 : ws1 = Gs * b * (2 * (1 - b) + a))
    (eFs : Fs = b / (a + b)) (ews2 : ws2 = Fs * a * (2 * (1 - a) + b))
    (ews3 : ws3 = Fs * (1 - a) ^ 2) :
    ws0 + ws1 + ws2 + ws3 = 1 := by
  subst ews3 ews2 eFs ews1 ews0 eGs
  field_simp
  ring

/-- For a trimer, the mean of n(n − 1), which is 6·ws3 + 2·ws2, equals 6F₁² + 2F₁F₂(2L + L²). -/
theorem trimer_second_factorial_moment (a b Fs Gs Ls ws2 ws3 : ℝ) (ha : 0 < a) (hb : 0 < b) (eFs : Fs = b / (a + b))
    (eGs : Gs = a / (a + b)) (eLs : Ls = 1 - a - b) (ews2 : ws2 = Fs * a * (2 * (1 - a) + b))
    (ews3 : ws3 = Fs * (1 - a) ^ 2) :
    6 * ws3 + 2 * ws2 = 6 * Fs ^ 2 + 2 * Fs * Gs * (2 * Ls + Ls ^ 2) := by
  subst ews3 ews2 eLs eGs eFs
  field_simp
  ring

/-- For a trimer, the mean squared deviation of the composition x from F₁ equals F₁F₂(3 + 4L + 2L²)/9. -/
theorem trimer_composition_variance (a b Fs Gs Ls ws0 ws1 ws2 ws3 : ℝ) (ha : 0 < a) (hb : 0 < b) (eFs : Fs = b / (a + b))
    (eGs : Gs = a / (a + b)) (eLs : Ls = 1 - a - b) (ews0 : ws0 = Gs * (1 - b) ^ 2)
    (ews1 : ws1 = Gs * b * (2 * (1 - b) + a)) (ews2 : ws2 = Fs * a * (2 * (1 - a) + b))
    (ews3 : ws3 = Fs * (1 - a) ^ 2) :
    ws0 * Fs ^ 2 + ws1 * (1 / 3 - Fs) ^ 2 + ws2 * (2 / 3 - Fs) ^ 2 + ws3 * (1 - Fs) ^ 2 = Fs * Gs * (3 + 4 * Ls + 2 * Ls ^ 2) / 9 := by
  subst ews3 ews2 ews1 ews0 eLs eGs eFs
  field_simp
  ring

/-- Stockmayer's factor and the sequence memory satisfy 1 − K² = −4L/(1 − L)². -/
theorem one_sub_stockmayer_factor_sq_in_terms_of_memory (a b Ls Ks : ℝ) (ha : 0 < a) (hb : 0 < b) (hne : 1 - Ls ≠ 0) (hne1 : (1 - Ls) ^ 2 ≠ 0)
    (eLs : Ls = 1 - a - b) (eKs : Ks = (1 + Ls) / (1 - Ls)) :
    1 - Ks ^ 2 = (-4) * Ls / (1 - Ls) ^ 2 := by
  subst eKs eLs
  field_simp
  ring

/-- The transition probabilities, the stationary fractions and the sequence memory satisfy 1 − P₁₁P₂₂/(P₁₂P₂₁) = −L/[F₁F₂(1 − L)²]. -/
theorem one_sub_transition_cross_ratio_in_terms_of_memory (a b Fs Gs Ls : ℝ) (ha : 0 < a) (hb : 0 < b) (hne : Fs * Gs * (1 - Ls) ^ 2 ≠ 0)
    (eFs : Fs = b / (a + b)) (eGs : Gs = a / (a + b)) (eLs : Ls = 1 - a - b) :
    1 - (1 - a) * (1 - b) / (a * b) = (-Ls) / (Fs * Gs * (1 - Ls) ^ 2) := by
  subst eLs eGs eFs
  grind

/-- For a chain of five units, the mean excess of units 1 over units 2, 10F₁ − 5, equals the mean excess of 11 pairs over 22 pairs among the four neighbouring pairs, 4(F₁P₁₁ − F₂P₂₂), plus the chain-end term 2F₁ − 1. -/
theorem pentamer_mean_excess_from_like_pairs_and_ends (a b Fs Gs : ℝ) (ha : 0 < a) (hb : 0 < b) (eFs : Fs = b / (a + b))
    (eGs : Gs = a / (a + b)) :
    2 * 5 * Fs - 5 = 4 * (Fs * (1 - a) - Gs * (1 - b)) + (2 * Fs - 1) := by
  subst eGs eFs
  field_simp
  ring

end CompositionVarianceOfABinaryCopolymer
